import Mathlib

/-!
# Triple defects in CoAl: composition and equilibrium constant

CsCl-type CoAl has equal numbers of Co and Al sites. A fraction v of the Co sites is vacant and a fraction y of the Al sites holds Co; there is no Al on Co sites. Per cell there are thus 1 − v + y Co atoms and 1 − y Al atoms. The Co excess is the atomic fraction of Co minus 1/2. The factor w scales both defect fractions together.

Where p appears, it is a fixed, positive Co excess, and the composition relation for dilute defects, 2y − v = 4p, is assumed, so that y is written as (v + 4p)/2. The triple defect consists of two Co vacancies and one Co antisite. For noninteracting defects in equilibrium, mass action gives its equilibrium constant K = v²y, written as v²(v + 4p)/2. log is the natural logarithm.
-/

open Real

namespace TripleDefectsInCoalCompositionAnd

/-- The atomic fraction of Co minus 1/2 equals (2y − v)/(2(2 − v)), where v is the vacancy fraction and y the antisite fraction. -/
theorem cobalt_excess_from_defect_fractions (v y : ℝ) (hv : 0 < v) (hy : 0 < y) (hne : 2 - v ≠ 0) (hne1 : 2 * (2 - v) ≠ 0) :
    (1 - v + y) / (2 - v) - 1 / 2 = (2 * y - v) / (2 * (2 - v)) := by
  field_simp
  ring

/-- When both defect fractions are scaled by w, the derivative of the Co excess with respect to w at w = 0 is (2y − v)/4. -/
theorem deriv_cobalt_excess_at_zero_defects (v y : ℝ) (hv : 0 < v) (hy : 0 < y) (hne : 2 * (2 - 0 * v) ≠ 0) :
    deriv (fun w ↦ (2 * w * y - w * v) / (2 * (2 - w * v))) 0 = (2 * y - v) / 4 := by
  have hder : HasDerivAt (fun w ↦ (2 * w * y - w * v) / (2 * (2 - w * v))) _ 0 :=
    ((((hasDerivAt_id' _).const_mul 2).mul_const y).fun_sub ((hasDerivAt_id' _).mul_const v)).fun_div ((((hasDerivAt_id' _).mul_const v).const_sub 2).const_mul 2) (by positivity)
  rw [hder.deriv]
  ring

/-- At a fixed positive Co excess, the derivative of ln K with respect to ln v is (4y + v)/(2y), with y = (v + 4p)/2. -/
theorem log_equilibrium_constant_slope_in_log_vacancy_fraction (v p : ℝ) (hv : 0 < v) (hp : 0 < p) :
    v * deriv (fun v ↦ log (v ^ 2 * (v + 4 * p) / 2)) v = (4 * ((v + 4 * p) / 2) + v) / (2 * ((v + 4 * p) / 2)) := by
  have hder : HasDerivAt (fun v ↦ log (v ^ 2 * (v + 4 * p) / 2)) _ v :=
    ((((hasDerivAt_id' _).fun_pow 2).fun_mul ((hasDerivAt_id' _).add_const (4 * p))).div_const 2).log (by positivity)
  rw [hder.deriv]
  field_simp
  ring

/-- At a fixed positive Co excess, the derivative of ln y with respect to v, divided by that of ln K, is v/(4y + v), with y = (v + 4p)/2. -/
theorem log_antisite_fraction_slope_in_log_equilibrium_constant (v p : ℝ) (hv : 0 < v) (hp : 0 < p)
    (hne : deriv (fun v ↦ log (v ^ 2 * (v + 4 * p) / 2)) v ≠ 0) :
    deriv (fun v ↦ log ((v + 4 * p) / 2)) v / deriv (fun v ↦ log (v ^ 2 * (v + 4 * p) / 2)) v = v / (4 * ((v + 4 * p) / 2) + v) := by
  have hder1 : HasDerivAt (fun v ↦ log ((v + 4 * p) / 2)) _ v :=
    (((hasDerivAt_id' _).add_const (4 * p)).div_const 2).log (by positivity)
  have hder2 : HasDerivAt (fun v ↦ log (v ^ 2 * (v + 4 * p) / 2)) _ v :=
    ((((hasDerivAt_id' _).fun_pow 2).fun_mul ((hasDerivAt_id' _).add_const (4 * p))).div_const 2).log (by positivity)
  rw [hder1.deriv, hder2.deriv]
  field_simp
  ring

end TripleDefectsInCoalCompositionAnd
